import Mathlib

/-!
# Recombination of atomic hydrogen near a planar filament array: decay length and flux with counterflow

Hydrogen atoms diffuse steadily from a planar filament array into a deep H/H₂ gas at uniform temperature and pressure. They recombine by H + H + M → H₂ + M at kMn² events per volume and time, each removing two atoms. Here n(x) is the atom density at distance x, M the total particle density, k the recombination coefficient and D the diffusion coefficient. At the array the atom density is n0 and the atom lifetime is τ₀ = 1/(2·k·M·n0).

Neglecting molecular counterflow, the profile is n0/(1 + x/asym)², with decay length asym = √(3D/(k·M·n0)).

With counterflow included, Jf is the atom flux away from the array and g stands for −dn/dx, both taken at the array. With no net flow of hydrogen nuclei, the H₂ flux is −Jf/2. D, k, M, n0 and g are positive.
-/

open Real

namespace RecombinationOfAtomicHydrogenNearA

/-- The square of the decay length asym equals 6Dτ₀, where τ₀ = 1/(2·k·M·n0) is the atom lifetime at the array. -/
theorem decay_length_sq_eq_six_mul_diffusion_mul_lifetime (D k M n0 asym : ℝ) (hD : 0 < D) (hk : 0 < k) (hM : 0 < M) (hn0 : 0 < n0)
    (easym : asym = √(3 * D / (k * M * n0))) :
    asym ^ 2 = 6 * D / (2 * k * M * n0) := by
  subst easym
  rw [Real.sq_sqrt (by positivity)]
  ring

/-- If 1 − n0/(2M) ≠ 0, the atom flux Jf = D·g/(1 − n0/(2M)) satisfies the binary diffusion law: it equals the diffusive flux D·g plus the atom fraction n0/M times the total particle flux Jf − Jf/2. -/
theorem counterflow_flux_satisfies_binary_diffusion_law (D M n0 g Jf : ℝ) (hD : 0 < D) (hM : 0 < M) (hn0 : 0 < n0) (hg : 0 < g)
    (hne : 1 - n0 / (2 * M) ≠ 0) (eJf : Jf = D * g / (1 - n0 / (2 * M))) :
    Jf = D * g + n0 / M * (Jf - Jf / 2) := by
  subst eJf
  grind

end RecombinationOfAtomicHydrogenNearA
